import Mathlib

/-!
# Taper of an inverter chain for least energy–delay product

A chain of scaled inverters drives a fixed load. Each is an ideal switch with on-resistance, switching at half the supply voltage; capacitances are linear. Va is the supply voltage, Ra a stage's on-resistance, Ca its total output-node capacitance, and t time. The taper r is the ratio of successive input capacitances; q > 0 is each stage's ratio of parasitic output capacitance to input capacitance.

Treating the stage count as real, and up to r-independent factors, the delay is δ = (r+q)/ln r, the energy per cycle including the load is ε = (r+q)/(r−1), and the energy charging the inverters' own capacitances is u = (1+q)/(r−1). Write g = (1+q/r)/ln r.

In a three-stage chain, x and y are the second and third input capacitances. There capacitance, delay and energy have units C₀, R₀C₀ ln 2 and C₀Va², where C₀ and R₀ are the first stage's input capacitance and on-resistance.
-/

open Real

namespace TaperOfAnInverterChainFor

/-- For t > 0, the output voltage v(t) = Va·(1 − exp(−t/(Ra·Ca))) satisfies the charging equation Ra·Ca·dv/dt = Va − v. -/
theorem charging_curve_satisfies_rc_equation (t Ra Ca Va : ℝ) (ht : 0 < t) (hRa : 0 < Ra) (hCa : 0 < Ca) (hVa : 0 < Va) :
    Ra * Ca * deriv (fun t ↦ Va * (1 - exp ((-t) / (Ra * Ca)))) t = Va - Va * (1 - exp ((-t) / (Ra * Ca))) := by
  have hder : HasDerivAt (fun t ↦ Va * (1 - exp ((-t) / (Ra * Ca)))) _ t :=
    (((hasDerivAt_id' _).fun_neg.div_const (Ra * Ca)).exp.const_sub 1).const_mul Va
  rw [hder.deriv]
  field_simp
  ring

/-- For a positive taper r ≠ 1, the energy factor ε = (r+q)/(r−1) equals 1 + u, with u = (1+q)/(r−1). -/
theorem energy_factor_eq_one_add_inverter_energy_factor (r q : ℝ) (hr : 0 < r) (hq : 0 < q) (hne : r - 1 ≠ 0) :
    (r + q) / (r - 1) = 1 + (1 + q) / (r - 1) := by
  field_simp
  ring

/-- The derivative of ln δ with respect to the taper r is (1 − g)/(r+q). -/
theorem log_derivative_of_delay_factor (r q : ℝ) (hr : 0 < r) (hq : 0 < q) (hne : log r ≠ 0) :
    deriv (fun r ↦ log ((r + q) / log r)) r = (1 - (1 + q / r) / log r) / (r + q) := by
  have hder : HasDerivAt (fun r ↦ log ((r + q) / log r)) _ r :=
    (((hasDerivAt_id' _).add_const q).fun_div ((hasDerivAt_id' _).log (by positivity)) hne).log (by positivity)
  rw [hder.deriv]
  field_simp

/-- The derivative of ln ε with respect to the taper r is −u/(r+q). -/
theorem log_derivative_of_energy_factor (r q : ℝ) (hr : 0 < r) (hq : 0 < q) (hne : r - 1 ≠ 0) :
    deriv (fun r ↦ log ((r + q) / (r - 1))) r = (-((1 + q) / (r - 1))) / (r + q) := by
  have hder : HasDerivAt (fun r ↦ log ((r + q) / (r - 1))) _ r :=
    (((hasDerivAt_id' _).add_const q).fun_div ((hasDerivAt_id' _).sub_const 1) hne).log (by positivity)
  rw [hder.deriv]
  field_simp
  ring

/-- The energy–delay factor εδ = (r+q)²/((r−1) ln r) has the logarithmic derivative (1 − g − u)/(r+q) with respect to the taper r. -/
theorem log_derivative_of_energy_delay_product (r q : ℝ) (hr : 0 < r) (hq : 0 < q) (hne : (r - 1) * log r ≠ 0) (hne1 : log r ≠ 0)
    (hne2 : r - 1 ≠ 0) :
    deriv (fun r ↦ log ((r + q) ^ 2 / ((r - 1) * log r))) r = (1 - (1 + q / r) / log r - (1 + q) / (r - 1)) / (r + q) := by
  have hder : HasDerivAt (fun r ↦ log ((r + q) ^ 2 / ((r - 1) * log r))) _ r :=
    ((((hasDerivAt_id' _).add_const q).fun_pow 2).fun_div (((hasDerivAt_id' _).sub_const 1).fun_mul ((hasDerivAt_id' _).log (by positivity))) hne).log (by positivity)
  rw [hder.deriv]
  field_simp
  ring

/-- When only the energy charging the inverters' own capacitances is counted, the energy–delay factor is uδ. Its logarithmic derivative with respect to the taper r is −u/(r+q) − 1/(r ln r). -/
theorem log_derivative_of_inverter_energy_delay_product (r q : ℝ) (hr : 0 < r) (hq : 0 < q) (hne : log r ≠ 0) (hne1 : r - 1 ≠ 0)
    (hne2 : r * log r ≠ 0) :
    deriv (fun r ↦ log ((1 + q) / (r - 1) * (r + q) / log r)) r = (-((1 + q) / (r - 1))) / (r + q) - 1 / (r * log r) := by
  have hder : HasDerivAt (fun r ↦ log ((1 + q) / (r - 1) * (r + q) / log r)) _ r :=
    ((((hasDerivAt_const _ (1 + q)).fun_div ((hasDerivAt_id' _).sub_const 1) hne1).fun_mul ((hasDerivAt_id' _).add_const q)).fun_div ((hasDerivAt_id' _).log (by positivity)) hne).log (by positivity)
  rw [hder.deriv]
  field_simp
  ring

/-- For three stages with input capacitances 1, x, r² and load r³, the derivative of the energy–delay product with respect to x at the common taper, x = r, is (1+q) times the delay 3(r+q). -/
theorem three_stage_energy_delay_derivative_in_second_capacitance (r q : ℝ) (hr : 0 < r) (hq : 0 < q) :
    deriv (fun x ↦ (x + r ^ 2 / x + r ^ 3 / r ^ 2 + 3 * q) * (x + q + r ^ 2 + q * x + r ^ 3 + q * r ^ 2)) r = (1 + q) * 3 * (r + q) := by
  have hder : HasDerivAt (fun x ↦ (x + r ^ 2 / x + r ^ 3 / r ^ 2 + 3 * q) * (x + q + r ^ 2 + q * x + r ^ 3 + q * r ^ 2)) _ r :=
    ((((hasDerivAt_id' _).fun_add ((hasDerivAt_const _ (r ^ 2)).fun_div (hasDerivAt_id' _) (by positivity))).add_const (r ^ 3 / r ^ 2)).add_const (3 * q)).fun_mul ((((((hasDerivAt_id' _).add_const q).add_const (r ^ 2)).fun_add ((hasDerivAt_id' _).const_mul q)).add_const (r ^ 3)).add_const (q * r ^ 2))
  rw [hder.deriv]
  field_simp
  ring

/-- For three stages with input capacitances 1, r, y and load r³, the derivative of the energy–delay product with respect to y at the common taper, y = r², is (1+q) times the delay 3(r+q). -/
theorem three_stage_energy_delay_derivative_in_third_capacitance (r q : ℝ) (hr : 0 < r) (hq : 0 < q) :
    deriv (fun y ↦ (r + y / r + r ^ 3 / y + 3 * q) * (r + q + y + q * r + r ^ 3 + q * y)) (r ^ 2) = (1 + q) * 3 * (r + q) := by
  have hder : HasDerivAt (fun y ↦ (r + y / r + r ^ 3 / y + 3 * q) * (r + q + y + q * r + r ^ 3 + q * y)) _ (r ^ 2) :=
    (((((hasDerivAt_id' _).div_const r).const_add r).fun_add ((hasDerivAt_const _ (r ^ 3)).fun_div (hasDerivAt_id' _) (by positivity))).add_const (3 * q)).fun_mul (((((hasDerivAt_id' _).const_add (r + q)).add_const (q * r)).add_const (r ^ 3)).fun_add ((hasDerivAt_id' _).const_mul q))
  rw [hder.deriv]
  field_simp
  ring

end TaperOfAnInverterChainFor
